import Mathlib

/-!
# Joule heating, core temperature and melting radius of a polysilicon rod

A long, solid polysilicon rod of circular cross-section and radius R carries a steady current cur along its axis. Its electrical conductivity sig is uniform. The rod is in a steady thermal state, and its thermal conductivity is B/T, where T is the absolute temperature and B a positive constant. The surface is at the absolute temperature Ts, and q is the heat flux density conducted outward to the surface from inside. At the distance r from the axis, the temperature is Ts · exp(q R/(2B) · (1 − r²/R²)). Tm is the absolute melting temperature. The melting radius, at which the temperature on the axis reaches Tm, is (2B/q) · ln(Tm/Ts).
-/

open Real

namespace JouleHeatingCoreTemperatureAndMelting

/-- The Joule heat per unit volume and time, written as sig times the square of the electric field cur/(π R² sig), equals cur²/(π² R⁴ sig). -/
theorem joule_heating_density_from_current (R sig cur : ℝ) (hR : 0 < R) (hsig : 0 < sig) (hcur : 0 < cur) :
    sig * (cur / (π * R ^ 2 * sig)) ^ 2 = cur ^ 2 / (π ^ 2 * R ^ 4 * sig) := by
  field_simp

/-- On the axis of the rod, at r = 0, the expression for the temperature profile takes the value Ts · exp(q R/(2B)). -/
theorem temperature_profile_on_axis (R B q Ts : ℝ) (hR : 0 < R) (hB : 0 < B) (hq : 0 < q) (hTs : 0 < Ts) :
    Ts * exp (q * R / (2 * B) * (1 - 0 ^ 2 / R ^ 2)) = Ts * exp (q * R / (2 * B)) := by
  ring

/-- The derivative of the melting radius with respect to the surface temperature Ts, at fixed B, q and Tm, is −2B/(q Ts). -/
theorem deriv_melting_radius_surface_temperature (B q Ts Tm : ℝ) (hB : 0 < B) (hq : 0 < q) (hTs : 0 < Ts) (hTm : 0 < Tm) :
    deriv (fun Ts ↦ 2 * B / q * log (Tm / Ts)) Ts = (-2) * B / (q * Ts) := by
  have hder : HasDerivAt (fun Ts ↦ 2 * B / q * log (Tm / Ts)) _ Ts :=
    (((hasDerivAt_const _ Tm).fun_div (hasDerivAt_id' _) (by positivity)).log (by positivity)).const_mul (2 * B / q)
  rw [hder.deriv]
  field_simp
  ring

/-- The derivative of the melting radius with respect to the melting temperature Tm, at fixed B, q and Ts, is 2B/(q Tm). -/
theorem deriv_melting_radius_melting_temperature (B q Ts Tm : ℝ) (hB : 0 < B) (hq : 0 < q) (hTs : 0 < Ts) (hTm : 0 < Tm) :
    deriv (fun Tm ↦ 2 * B / q * log (Tm / Ts)) Tm = 2 * B / (q * Tm) := by
  have hder : HasDerivAt (fun Tm ↦ 2 * B / q * log (Tm / Ts)) _ Tm :=
    (((hasDerivAt_id' _).div_const Ts).log (by positivity)).const_mul (2 * B / q)
  rw [hder.deriv]
  field_simp

end JouleHeatingCoreTemperatureAndMelting
